import Mathlib

/-!
# Boron marker diffusion in silicon: the interstitial fraction of the equilibrium diffusivity and its lower bound

A dilute boron marker buried in silicon diffuses during nitridation at fixed temperature. Interstitials and vacancies each contribute to its diffusivity in proportion to their concentrations. The fraction of the equilibrium diffusivity carried by interstitials is g, and vacancies carry the rest.

In local equilibrium, the interstitial and vacancy concentrations, each divided by its equilibrium value, have product 1. For a constant vacancy ratio s, the diffusivity divided by its equilibrium value is then g/s + (1 − g)s.

Without local equilibrium, let y be the time-averaged diffusivity divided by its equilibrium value. The time-averaged vacancy ratio is assumed to be at least 1 − x, with x < 1, so x is the largest average vacancy deficit allowed. Since the interstitial concentration is not negative, the interstitial fraction is at least 1 − y/(1 − x).
-/

open Real

namespace BoronMarkerDiffusionInSiliconThe

/-- In local equilibrium at constant vacancy ratio s, the relative change of the diffusivity from its equilibrium value is the product of s − 1 and 1 − g − g/s. -/
theorem relative_diffusivity_change_factorization (g s : ℝ) (hg : 0 < g) (hs : 0 < s) :
    g / s + (1 - g) * s - 1 = (s - 1) * (1 - g - g / s) := by
  field_simp
  ring

/-- The lower bound on the interstitial fraction equals 1 − y, the bound with no vacancy deficit allowed, minus the correction yx/(1 − x). -/
theorem interstitial_fraction_bound_eq_no_deficit_bound_sub_correction (x y : ℝ) (hx : 0 < x) (hy : 0 < y) (hne : 1 - x ≠ 0) :
    1 - y / (1 - x) = 1 - y - y * x / (1 - x) := by
  field_simp
  ring

/-- The derivative of the lower bound on the interstitial fraction with respect to the largest allowed average vacancy deficit x, taken at x = 0, is −y. -/
theorem deriv_interstitial_fraction_bound_at_zero_allowed_deficit (y : ℝ) (hy : 0 < y) :
    deriv (fun x ↦ 1 - y / (1 - x)) 0 = -y := by
  have hder : HasDerivAt (fun x ↦ 1 - y / (1 - x)) _ 0 :=
    ((hasDerivAt_const _ y).fun_div ((hasDerivAt_id' _).const_sub 1) (by positivity)).const_sub 1
  rw [hder.deriv]
  ring

end BoronMarkerDiffusionInSiliconThe
